import Mathlib

/-!
# Piezoelectric coefficients of a tetragonal ferroelectric from electrostriction

A stress-free, single-domain ferroelectric crystal with a cubic parent phase has the spontaneous polarisation Pz along axis 3. Strain is measured from the unpolarised cubic state and is quadratic in the polarisation P: x₃ = q11·P₃² + q12·(P₁² + P₂²), x₁ = q11·P₁² + q12·(P₂² + P₃²), and x₅ = q44·P₁·P₃, where x₅ is twice the tensor shear strain x₁₃. The polarisation is taken as linear in the electric field: P₁ = c11·e1 and P₃ = Pz + c33·e3, with P₂ = 0. Here e1 and e3 are the field components along axes 1 and 3, and c11 and c33 are the susceptibilities ∂P₁/∂e1 and ∂P₃/∂e3 at constant stress, with the vacuum permittivity included. Pz and all coefficients that appear are assumed positive.
-/

open Real

namespace PiezoelectricCoefficientsOfATetragonalFerroelectric

/-- With no transverse field, the derivative of the normal strain x₃ with respect to the field e3 along the polar axis, at zero field, is 2·q11·c33·Pz. This is the piezoelectric coefficient d₃₃. -/
theorem longitudinal_piezoelectric_coefficient_d33 (q11 q12 c11 c33 Pz : ℝ) (hq11 : 0 < q11) (hq12 : 0 < q12) (hc11 : 0 < c11)
    (hc33 : 0 < c33) (hPz : 0 < Pz) :
    deriv (fun e3 ↦ q11 * (Pz + c33 * e3) ^ 2 + q12 * ((c11 * 0) ^ 2 + (c11 * 0) ^ 2)) 0 = 2 * q11 * c33 * Pz := by
  have hder : HasDerivAt (fun e3 ↦ q11 * (Pz + c33 * e3) ^ 2 + q12 * ((c11 * 0) ^ 2 + (c11 * 0) ^ 2)) _ 0 :=
    (((((hasDerivAt_id' _).const_mul c33).const_add Pz).fun_pow 2).const_mul q11).add_const (q12 * ((c11 * 0) ^ 2 + (c11 * 0) ^ 2))
  rw [hder.deriv]
  ring

/-- With no transverse field, the derivative of the normal strain x₁, perpendicular to the polar axis, with respect to the field e3 at zero field is 2·q12·c33·Pz. This is the piezoelectric coefficient d₃₁. -/
theorem transverse_piezoelectric_coefficient_d31 (q11 q12 c11 c33 Pz : ℝ) (hq11 : 0 < q11) (hq12 : 0 < q12) (hc11 : 0 < c11)
    (hc33 : 0 < c33) (hPz : 0 < Pz) :
    deriv (fun e3 ↦ q11 * (c11 * 0) ^ 2 + q12 * ((c11 * 0) ^ 2 + (Pz + c33 * e3) ^ 2)) 0 = 2 * q12 * c33 * Pz := by
  have hder : HasDerivAt (fun e3 ↦ q11 * (c11 * 0) ^ 2 + q12 * ((c11 * 0) ^ 2 + (Pz + c33 * e3) ^ 2)) _ 0 :=
    ((((((hasDerivAt_id' _).const_mul c33).const_add Pz).fun_pow 2).const_add ((c11 * 0) ^ 2)).const_mul q12).const_add (q11 * (c11 * 0) ^ 2)
  rw [hder.deriv]
  ring

/-- With no field along the polar axis, the derivative of the shear strain x₅ with respect to the transverse field e1, at zero field, is q44·c11·Pz. This is the piezoelectric coefficient d₁₅. -/
theorem shear_piezoelectric_coefficient_d15 (q44 c11 c33 Pz : ℝ) (hq44 : 0 < q44) (hc11 : 0 < c11) (hc33 : 0 < c33) (hPz : 0 < Pz) :
    deriv (fun e1 ↦ q44 * (c11 * e1) * (Pz + c33 * 0)) 0 = q44 * c11 * Pz := by
  have hder : HasDerivAt (fun e1 ↦ q44 * (c11 * e1) * (Pz + c33 * 0)) _ 0 :=
    (((hasDerivAt_id' _).const_mul c11).const_mul q44).mul_const (Pz + c33 * 0)
  rw [hder.deriv]
  ring

end PiezoelectricCoefficientsOfATetragonalFerroelectric
